import Mathlib

/-!
# Temperature jump at a heated filament in a gas

A filament of radius ra and surface temperature Tw1 lies on the axis of a cell filled with gas at rest. Heat flows radially by conduction with constant conductivity, and at radius rb the gas temperature is Tb1. At the filament, the gas temperature minus Tw1 is taken as gg times the temperature gradient into the gas; gg is the jump length. The variable r is the distance from the axis.

G0 is the heat capacity ratio γ of the gas, mu1 its viscosity, P1 its pressure, m1 the mass of a molecule, th the thermal energy k_B·T and lam1 the mean free path. The kinetic model of the wall gives the jump length as (2 − α)/α · 2γ/(γ + 1) · lam1/Pr, with energy accommodation coefficient α and Prandtl number Pr.
-/

open Real

namespace TemperatureJumpAtAHeatedFilament

/-- In units of k_B·T, the mean translational energy 2 and the internal energy 1/(γ − 1) − 3/2 of a molecule striking the wall add up to (γ + 1)/(2(γ − 1)). -/
theorem incident_energy_per_molecule (G0 : ℝ) (hG0 : 0 < G0) (hne : G0 - 1 ≠ 0) (hne1 : 2 * (G0 - 1) ≠ 0) :
    2 + 1 / (G0 - 1) - 3 / 2 = (G0 + 1) / (2 * (G0 - 1)) := by
  field_simp
  ring

/-- For α = 1, γ = 5/3 and Pr = 2/3, the formula for the jump length gives 15/8 of the mean free path. -/
theorem jump_length_at_full_accommodation (mu1 P1 m1 th lam1 : ℝ) (hmu1 : 0 < mu1) (hP1 : 0 < P1) (hm1 : 0 < m1) (hth : 0 < th)
    (elam1 : lam1 = mu1 / P1 * √(π * th / (2 * m1))) :
    (2 - 1) / 1 * 2 * (5 / 3) / (5 / 3 + 1) * (mu1 / P1 * √(π * th / (2 * m1))) / (2 / 3) = 15 * lam1 / 8 := by
  subst elam1
  ring

/-- For the logarithmic temperature profile around the filament, the gas temperature at the filament minus the surface temperature equals the jump length times the radial temperature gradient there. -/
theorem radial_profile_satisfies_jump_condition (ra rb gg Tw1 Tb1 : ℝ) (hra : 0 < ra) (hrb : 0 < rb) (hgg : 0 < gg) (hTw1 : 0 < Tw1)
    (hTb1 : 0 < Tb1) (hne : log (rb / ra) + gg / ra ≠ 0) :
    Tb1 + (Tw1 - Tb1) * log (rb / ra) / (log (rb / ra) + gg / ra) - Tw1 = gg * deriv (fun r ↦ Tb1 + (Tw1 - Tb1) * log (rb / r) / (log (rb / ra) + gg / ra)) ra := by
  have hder : HasDerivAt (fun r ↦ Tb1 + (Tw1 - Tb1) * log (rb / r) / (log (rb / ra) + gg / ra)) _ ra :=
    (((((hasDerivAt_const _ rb).fun_div (hasDerivAt_id' _) (by positivity)).log (by positivity)).const_mul (Tw1 - Tb1)).div_const (log (rb / ra) + gg / ra)).const_add Tb1
  rw [hder.deriv]
  grind

end TemperatureJumpAtAHeatedFilament
